import Mathlib

/-!
# Capillary filling of a nanoslit with wall slip

A wetting Newtonian liquid of viscosity vis and surface tension g fills a wide, flat slit of gap W, driven by capillary pressure alone. Inertia, gravity, gas resistance and mouth losses are neglected. ct is the cosine of the contact angle, equal on both walls, and X the distance of the front from the mouth at time t. G is the pressure drop per unit length along the flow, and y the distance from the first wall. The liquid slips at the walls with constant slip lengths p (at y = 0) and q (at y = W). FS is the mean velocity divided by its no-slip value at equal G. For two gaps wa and wb, BB is the sum of the slip lengths and k = g·ct/(3·vis). For immobile layers, ee·p and ee·q are instead their thicknesses.
-/

open Real

namespace CapillaryFillingOfANanoslitWith

/-- At the first wall, y = 0, the velocity given by the profile equals the slip length p times the derivative of the velocity with respect to y. -/
theorem velocity_profile_satisfies_slip_condition_at_first_wall (W G vis p q : ℝ) (hW : 0 < W) (hG : 0 < G) (hvis : 0 < vis) (hp : 0 < p) (hq : 0 < q) :
    (-G) * 0 ^ 2 / (2 * vis) + G * W * (W + 2 * q) / (2 * vis * (W + p + q)) * (0 + p) = p * deriv (fun y ↦ (-G) * y ^ 2 / (2 * vis) + G * W * (W + 2 * q) / (2 * vis * (W + p + q)) * (y + p)) 0 := by
  have hder : HasDerivAt (fun y ↦ (-G) * y ^ 2 / (2 * vis) + G * W * (W + 2 * q) / (2 * vis * (W + p + q)) * (y + p)) _ 0 :=
    ((((hasDerivAt_id' _).fun_pow 2).const_mul (-G)).div_const (2 * vis)).fun_add (((hasDerivAt_id' _).add_const p).const_mul (G * W * (W + 2 * q) / (2 * vis * (W + p + q))))
  rw [hder.deriv]
  ring

/-- At the second wall, y = W, the velocity given by the same profile equals −q times the derivative of the velocity with respect to y. -/
theorem velocity_profile_satisfies_slip_condition_at_second_wall (W G vis p q : ℝ) (hW : 0 < W) (hG : 0 < G) (hvis : 0 < vis) (hp : 0 < p) (hq : 0 < q) :
    (-G) * W ^ 2 / (2 * vis) + G * W * (W + 2 * q) / (2 * vis * (W + p + q)) * (W + p) = (-q) * deriv (fun y ↦ (-G) * y ^ 2 / (2 * vis) + G * W * (W + 2 * q) / (2 * vis * (W + p + q)) * (y + p)) W := by
  have hder : HasDerivAt (fun y ↦ (-G) * y ^ 2 / (2 * vis) + G * W * (W + 2 * q) / (2 * vis * (W + p + q)) * (y + p)) _ W :=
    ((((hasDerivAt_id' _).fun_pow 2).const_mul (-G)).div_const (2 * vis)).fun_add (((hasDerivAt_id' _).add_const p).const_mul (G * W * (W + 2 * q) / (2 * vis * (W + p + q))))
  rw [hder.deriv]
  field_simp
  ring

/-- The factor FS equals 1 plus the first correction 3·(p + q)/W, minus a term proportional to the square of the difference between the slip lengths. -/
theorem slip_factor_eq_linear_correction_minus_asymmetry_term (W p q FS : ℝ) (hW : 0 < W) (hp : 0 < p) (hq : 0 < q)
    (eFS : FS = (W ^ 2 + 4 * W * (p + q) + 12 * p * q) / (W * (W + p + q))) :
    FS = 1 + 3 * (p + q) / W - 3 * (p - q) ^ 2 / (W * (W + p + q)) := by
  subst eFS
  field_simp
  ring

/-- With the same slip length p at both walls, the slip factor is exactly 1 + 6·p/W. -/
theorem slip_factor_for_equal_slip_lengths (W p : ℝ) (hW : 0 < W) (hp : 0 < p) :
    (W ^ 2 + 4 * W * (p + p) + 12 * p * p) / (W * (W + p + p)) = 1 + 6 * p / W := by
  field_simp
  ring

/-- With slip length p at one wall and no slip at the other, the slip factor is 1 + 3·p/(W + p). -/
theorem slip_factor_for_slip_at_one_wall_only (W p : ℝ) (hW : 0 < W) (hp : 0 < p) (hne : W * (W + p + 0) ≠ 0) :
    (W ^ 2 + 4 * W * (p + 0) + 12 * p * 0) / (W * (W + p + 0)) = 1 + 3 * p / (W + p) := by
  field_simp
  ring

/-- With the same slip length p at both walls, the power lost to friction at the two walls together, per unit area of slit, is p·G²·W²/(2·vis). -/
theorem wall_friction_power_for_equal_slip_lengths (W G vis p : ℝ) (hW : 0 < W) (hG : 0 < G) (hvis : 0 < vis) (hp : 0 < p) :
    2 * vis * ((-G) * 0 ^ 2 / (2 * vis) + G * W * (W + 2 * p) / (2 * vis * (W + p + p)) * (0 + p)) ^ 2 / p = p * G ^ 2 * W ^ 2 / (2 * vis) := by
  field_simp
  ring

/-- For a front position X that grows as the square root of time with the factor FS, the front speed equals FS·W²/(12·vis) times the capillary pressure 2·g·ct/W divided by X. -/
theorem front_speed_eq_mean_velocity_under_capillary_pressure (W vis p q g ct t FS X : ℝ) (hW : 0 < W) (hvis : 0 < vis) (hp : 0 < p) (hq : 0 < q)
    (hg : 0 < g) (hct : 0 < ct) (ht : 0 < t)
    (eFS : FS = (W ^ 2 + 4 * W * (p + q) + 12 * p * q) / (W * (W + p + q)))
    (eX : X = √(FS * g * W * ct * t / (3 * vis))) :
    deriv (fun t ↦ √((W ^ 2 + 4 * W * (p + q) + 12 * p * q) / (W * (W + p + q)) * g * W * ct * t / (3 * vis))) t = FS * W ^ 2 / (12 * vis) * (2 * g * ct / W) / X := by
  subst eX eFS
  have hder : HasDerivAt (fun t ↦ √((W ^ 2 + 4 * W * (p + q) + 12 * p * q) / (W * (W + p + q)) * g * W * ct * t / (3 * vis))) _ t :=
    (((hasDerivAt_id' _).const_mul ((W ^ 2 + 4 * W * (p + q) + 12 * p * q) / (W * (W + p + q)) * g * W * ct)).div_const (3 * vis)).sqrt (by positivity)
  rw [hder.deriv]
  field_simp
  ring

/-- For immobile layers of thicknesses ee·p and ee·q on the walls, the factor (1 − ee·(p + q)/W)³ has the derivative −3·(p + q)/W with respect to ee at ee = 0. -/
theorem first_order_slowing_by_immobile_layers (W p q : ℝ) (hW : 0 < W) (hp : 0 < p) (hq : 0 < q) :
    deriv (fun ee ↦ (1 - ee * (p + q) / W) ^ 3) 0 = (-3) * (p + q) / W := by
  have hder : HasDerivAt (fun ee ↦ (1 - ee * (p + q) / W) ^ 3) _ 0 :=
    ((((hasDerivAt_id' _).mul_const (p + q)).div_const W).const_sub 1).fun_pow 3
  rw [hder.deriv]
  ring

/-- If the slopes of squared front distance against time are k·(wa + 3·BB) and k·(wb + 3·BB) for two different gaps, the stated combination of slopes and gaps equals 3·BB. -/
theorem summed_slip_length_from_filling_slopes_of_two_gaps (k wa wb BB : ℝ) (hk : 0 < k) (hwa : 0 < wa) (hwb : 0 < wb) (hBB : 0 < BB)
    (hne : k * (wb + 3 * BB) - k * (wa + 3 * BB) ≠ 0) :
    (k * (wa + 3 * BB) * wb - k * (wb + 3 * BB) * wa) / (k * (wb + 3 * BB) - k * (wa + 3 * BB)) = 3 * BB := by
  grind

end CapillaryFillingOfANanoslitWith
